import Mathlib

/-!
# Collisional clock shift of a uniform Bose condensate

A dilute uniform gas of Ns bosons, of mass ms and total density nn, starts in clock state 1. A pulse transfers the fraction p to state 2, giving densities (1 − p)·nn and p·nn. The s-wave scattering lengths are b11, b12 and b22; aa also denotes the 1–1 scattering length, and hb is ħ. To first order in the scattering-length differences, the transition frequency shifts by 2A/(2π·hb·Ns) · dE/daa, where A = (1 − p)(b12 − b11) + p(b22 − b12) and E is the ground-state energy. This formula is taken as given. With all atoms in one orbital, E = lam·nn·Ns/2, where lam = 4π·hb²·aa/ms is the contact coupling. Pair correlations involve excited modes of wavenumber kk and kinetic energy epsk; y is the dimensionless wavenumber kk/√(8π·nn·aa).
-/

open Real

namespace CollisionalClockShiftOfAUniform

/-- The total density times A equals the mean-field bracket b22·n₂ − b11·n₁ + b12·(n₁ − n₂), with state densities n₁ = (1 − p)·nn and n₂ = p·nn. -/
theorem density_times_scattering_factor_eq_mean_field_bracket (b11 b12 b22 p nn : ℝ) (hb11 : 0 < b11) (hb12 : 0 < b12) (hb22 : 0 < b22) (hp : 0 < p)
    (hnn : 0 < nn) :
    nn * ((1 - p) * (b12 - b11) + p * (b22 - b12)) = b22 * p * nn - b11 * (1 - p) * nn + b12 * ((1 - p) * nn - p * nn) := by
  ring

/-- For the single-orbital energy E = (4π·hb²·aa/ms)·nn·Ns/2, differentiated at fixed density and atom number, the factor 2/(2π·hb·Ns) · dE/daa that multiplies A in the clock shift equals 2·hb·nn/ms. -/
theorem shift_prefactor_for_uncorrelated_energy (nn aa hb ms Ns : ℝ) (hnn : 0 < nn) (haa : 0 < aa) (hhb : 0 < hb) (hms : 0 < ms)
    (hNs : 0 < Ns) :
    2 / (2 * π * hb * Ns) * deriv (fun aa ↦ 4 * π * hb ^ 2 * aa / ms * nn * Ns / 2) aa = 2 * hb * nn / ms := by
  have hder : HasDerivAt (fun aa ↦ 4 * π * hb ^ 2 * aa / ms * nn * Ns / 2) _ aa :=
    (((((hasDerivAt_id' _).const_mul (4 * π * hb ^ 2)).div_const ms).mul_const nn).mul_const Ns).div_const 2
  rw [hder.deriv]
  field_simp
  ring

/-- With kk = √(8π·nn·aa)·y and the contact coupling lam = 4π·hb²·aa/ms, the kinetic energy epsk = hb²·kk²/(2·ms) equals lam·nn·y². -/
theorem kinetic_energy_in_scaled_wavenumber (y nn aa hb ms kk epsk lam : ℝ) (hy : 0 < y) (hnn : 0 < nn) (haa : 0 < aa) (hhb : 0 < hb)
    (hms : 0 < ms) (ekk : kk = √(8 * π * nn * aa) * y)
    (eepsk : epsk = hb ^ 2 * kk ^ 2 / (2 * ms)) (elam : lam = 4 * π * hb ^ 2 * aa / ms) :
    epsk = lam * nn * y ^ 2 := by
  subst elam eepsk ekk
  field_simp
  rw [Real.sq_sqrt (by positivity)]
  ring

end CollisionalClockShiftOfAUniform
